import Mathlib

/-!
# Pressure pulse of SiCl₂ released by ions into a pumped chamber

Ions strike a chlorinated silicon wafer from time t = 0 and release N molecules of SiCl₂ in total, at the rate N·a·exp(−a·t). Here a is the removal cross-section times the ion flux. The chamber has volume V and is pumped at constant volume flow S, with b = S/V. The gas is ideal, uniformly mixed and at constant temperature T. The chamber holds no SiCl₂ before t = 0, and the walls neither consume it nor hold it back. The symbol ne is the number of SiCl₂ molecules in the gas at time t, divided by N. The ratio q = a/b compares the release with the pumping. The peak pressure is (N·k_B·T/V)·q^(1/(1−q)), where k_B is the Boltzmann constant, so log q / (1 − q) is the natural logarithm of the peak pressure in units of N·k_B·T/V.
-/

open Real

namespace PressurePulseOfSiclReleasedBy

/-- For a ≠ b, the stated gas fraction ne satisfies the molecule balance: its time derivative plus the pumping term b·ne equals the release rate per molecule of the total, a·exp(−a·t). -/
theorem gas_fraction_satisfies_release_and_pumping_balance (t a b ne : ℝ) (ht : 0 < t) (ha : 0 < a) (hb : 0 < b) (hne : b - a ≠ 0)
    (ene : ne = a / (b - a) * (exp ((-a) * t) - exp ((-b) * t))) :
    deriv (fun t ↦ a / (b - a) * (exp ((-a) * t) - exp ((-b) * t))) t + b * ne = a * exp ((-a) * t) := by
  subst ene
  have hder : HasDerivAt (fun t ↦ a / (b - a) * (exp ((-a) * t) - exp ((-b) * t))) _ t :=
    (((hasDerivAt_id' _).const_mul (-a)).exp.fun_sub ((hasDerivAt_id' _).const_mul (-b)).exp).const_mul (a / (b - a))
  rw [hder.deriv]
  field_simp
  ring

/-- For positive q ≠ 1, the derivative of the logarithm of the reduced peak pressure, log q / (1 − q), with respect to q is (1/q − 1 + log q)/(1 − q)². -/
theorem deriv_log_reduced_peak_pressure (q : ℝ) (hq : 0 < q) (hne : 1 - q ≠ 0) (hne1 : (1 - q) ^ 2 ≠ 0) :
    deriv (fun q ↦ log q / (1 - q)) q = (1 / q - 1 + log q) / (1 - q) ^ 2 := by
  have hder : HasDerivAt (fun q ↦ log q / (1 - q)) _ q :=
    ((hasDerivAt_id' _).log (by positivity)).fun_div ((hasDerivAt_id' _).const_sub 1) hne
  rw [hder.deriv]
  field_simp
  ring

end PressurePulseOfSiclReleasedBy
